import Mathlib

/-!
# Step response of an open-ended lossy line: identities for the first arrival

A uniform line with series resistance R, inductance L and shunt capacitance C per length obeys the telegrapher's equations. Initially at rest, it is driven at position x = 0 through a resistance Rs by a unit voltage step at time t = 0. The end x = ell is open.

Zc = √(L/C) is the lossless impedance, u = 1/√(LC) the speed, d = ell/u the time of flight, a = R/(2L) the damping rate and r = Rs/Zc. The Laplace variable s is taken real and positive; y = 1/s, z = √(1+2a/s) and γ = sz/u.

Voltage v and current i define the forward wave p = (v+Zc·i)/2 and backward wave q = (v−Zc·i)/2; w is q at the driver. The driver reflects fronts with coefficient Γ₀ = (r−1)/(r+1). The first front at the open end has height A = 2·exp(−ad)/(1+r).
-/

open Real

namespace StepResponseOfAnOpenEnded

/-- The profiles V = cosh(γ(ell−x)) and I = sinh(γ(ell−x))/(Zc·z) satisfy dV/dx = −(R+sL)·I, where R = 2a·Zc/u and L = Zc/u. -/
theorem voltage_profile_satisfies_transformed_telegrapher_equation (x s a u ell Zc : ℝ) (hx : 0 < x) (hs : 0 < s) (ha : 0 < a) (hu : 0 < u) (hell : 0 < ell)
    (hZc : 0 < Zc) :
    deriv (fun x ↦ cosh (s * √(1 + 2 * a / s) * (ell - x) / u)) x = (-(2 * a * Zc / u + s * Zc / u)) * sinh (s * √(1 + 2 * a / s) * (ell - x) / u) / (Zc * √(1 + 2 * a / s)) := by
  have hder : HasDerivAt (fun x ↦ cosh (s * √(1 + 2 * a / s) * (ell - x) / u)) _ x :=
    ((((hasDerivAt_id' _).const_sub ell).const_mul (s * √(1 + 2 * a / s))).div_const u).cosh
  rw [hder.deriv]
  grind

/-- The profiles I = sinh(γ(ell−x))/(Zc·z) and V = cosh(γ(ell−x)) satisfy dI/dx = −sC·V, where C = 1/(u·Zc). -/
theorem current_profile_satisfies_transformed_telegrapher_equation (x s a u ell Zc : ℝ) (hx : 0 < x) (hs : 0 < s) (ha : 0 < a) (hu : 0 < u) (hell : 0 < ell)
    (hZc : 0 < Zc) :
    deriv (fun x ↦ sinh (s * √(1 + 2 * a / s) * (ell - x) / u) / (Zc * √(1 + 2 * a / s))) x = (-s) / (u * Zc) * cosh (s * √(1 + 2 * a / s) * (ell - x) / u) := by
  have hder : HasDerivAt (fun x ↦ sinh (s * √(1 + 2 * a / s) * (ell - x) / u) / (Zc * √(1 + 2 * a / s))) _ x :=
    ((((hasDerivAt_id' _).const_sub ell).const_mul (s * √(1 + 2 * a / s))).div_const u).sinh.div_const (Zc * √(1 + 2 * a / s))
  rw [hder.deriv]
  field_simp

/-- The transfer function of the first arrival with its delay removed, (2z/(z+r))·exp(−2ad/(1+z)) with z = √(1+2ay), has the derivative A·a·(r/(1+r) + ad/2) with respect to y at y = 0. -/
theorem first_arrival_transfer_function_derivative_in_inverse_s (r a d : ℝ) (hr : 0 < r) (ha : 0 < a) (hd : 0 < d) (hne : √(1 + 2 * a * 0) + r ≠ 0)
    (hne1 : 1 + √(1 + 2 * a * 0) ≠ 0) :
    deriv (fun y ↦ 2 * √(1 + 2 * a * y) / (√(1 + 2 * a * y) + r) * exp ((-2) * a * d / (1 + √(1 + 2 * a * y)))) 0 = 2 / (1 + r) * exp ((-a) * d) * a * (r / (1 + r) + a * d / 2) := by
  have hder : HasDerivAt (fun y ↦ 2 * √(1 + 2 * a * y) / (√(1 + 2 * a * y) + r) * exp ((-2) * a * d / (1 + √(1 + 2 * a * y)))) _ 0 :=
    ((((((hasDerivAt_id' _).const_mul (2 * a)).const_add 1).sqrt (by positivity)).const_mul 2).fun_div (((((hasDerivAt_id' _).const_mul (2 * a)).const_add 1).sqrt (by positivity)).add_const r) (by positivity)).fun_mul ((hasDerivAt_const _ ((-2) * a * d)).fun_div (((((hasDerivAt_id' _).const_mul (2 * a)).const_add 1).sqrt (by positivity)).const_add 1) (by positivity)).exp
  rw [hder.deriv]
  grind

/-- For a backward wave q = w > 0 at the driver, the forward wave p = 1/(1+r) + Γ₀·w satisfies the source condition p + q + r(p−q) = 1. -/
theorem driver_reflection_rule_satisfies_source_condition (r w : ℝ) (hr : 0 < r) (hw : 0 < w) :
    1 / (1 + r) + (r - 1) / (r + 1) * w + w + r * (1 / (1 + r) + (r - 1) / (r + 1) * w - w) = 1 := by
  field_simp
  ring

/-- The wave values p = q = 1/2 of the charged line satisfy the condition p = 1/(1+r) + Γ₀·q at the driver. -/
theorem charged_line_satisfies_driver_reflection_rule (r : ℝ) (hr : 0 < r) :
    1 / (1 + r) + (r - 1) / (r + 1) / 2 = 1 / 2 := by
  field_simp
  ring

/-- With the travelling front height p_f(t) = exp(−at)/(1+r), the expression g(t) = p_f(t)·(aΓ₀/2 + a²t/2) for ∂p/∂t just behind the front satisfies dg/dt = −a·g + (a²/2)·p_f for t > 0. -/
theorem slope_behind_front_satisfies_transport_equation (t r a : ℝ) (ht : 0 < t) (hr : 0 < r) (ha : 0 < a) :
    deriv (fun t ↦ exp ((-a) * t) / (1 + r) * (a * (r - 1) / (r + 1) / 2 + a ^ 2 * t / 2)) t = (-a) * exp ((-a) * t) / (1 + r) * (a * (r - 1) / (r + 1) / 2 + a ^ 2 * t / 2) + a ^ 2 / 2 * exp ((-a) * t) / (1 + r) := by
  have hder : HasDerivAt (fun t ↦ exp ((-a) * t) / (1 + r) * (a * (r - 1) / (r + 1) / 2 + a ^ 2 * t / 2)) _ t :=
    (((hasDerivAt_id' _).const_mul (-a)).exp.div_const (1 + r)).fun_mul ((((hasDerivAt_id' _).const_mul (a ^ 2)).div_const 2).const_add (a * (r - 1) / (r + 1) / 2))
  rw [hder.deriv]
  ring

/-- The two expressions for the open-end voltage slope just after the front, divided by A, are equal: aΓ₀/2 + a²d/2 + a/2 from following the front in time, and a·(r/(1+r) + ad/2) from the Laplace transform. -/
theorem time_domain_and_laplace_relative_slopes_agree (r a d : ℝ) (hr : 0 < r) (ha : 0 < a) (hd : 0 < d) :
    a * (r - 1) / (r + 1) / 2 + a ^ 2 * d / 2 + a / 2 = a * (r / (1 + r) + a * d / 2) := by
  field_simp
  ring

end StepResponseOfAnOpenEnded
